import Mathlib

/-!
# Thermal energy in photoionization appearance energies and gas enthalpies

A classical ideal gas AB at temperature T undergoes AB + hν → A⁺ + B + e⁻. Assume isolated absorption, uniform energy deposition, and unhindered dissociation aided by all internal energy. The appearance energy, found by extrapolating the straight part of the ion yield to zero, is then AE(T) = AE(0) − ⟨ε⟩, where ⟨ε⟩ is the Boltzmann mean internal energy of AB. Converting it to an enthalpy of formation also involves translational energy; the translational partition function per particle is proportional to T^(3/2) at fixed volume.

Energies are molar. The variable t is RT, and derivatives are taken with respect to t. For a molecule with two levels, ea is the energy of the upper level above the ground level and g is the ratio of upper to ground degeneracy, so ⟨ε⟩ = g·ea/(exp(ea/t) + g) and ⟨ε²⟩ = g·ea²/(exp(ea/t) + g).
-/

open Real

namespace ThermalEnergyInPhotoionizationAppearanceEnergies

/-- For a two-level molecule with positive t, g and ea, the derivative of the thermal shift −⟨ε⟩ of the appearance energy with respect to t = RT equals −(⟨ε²⟩ − ⟨ε⟩²)/t², minus the variance of the internal energy divided by t². -/
theorem two_level_appearance_energy_shift_deriv_eq_neg_variance_div_sq (t g ea : ℝ) (ht : 0 < t) (hg : 0 < g) (hea : 0 < ea) :
    deriv (fun t ↦ (-g) * ea / (exp (ea / t) + g)) t = (-(g * ea ^ 2 / (exp (ea / t) + g) - (g * ea / (exp (ea / t) + g)) ^ 2)) / t ^ 2 := by
  have hder : HasDerivAt (fun t ↦ (-g) * ea / (exp (ea / t) + g)) _ t :=
    (hasDerivAt_const _ ((-g) * ea)).fun_div (((hasDerivAt_const _ ea).fun_div (hasDerivAt_id' _) (by positivity)).exp.add_const g) (by positivity)
  rw [hder.deriv]
  field_simp
  ring

/-- For t = RT > 0, the factor t^(3/2) of the translational partition function contributes t² · d ln(t^(3/2))/dt = 3t/2 to the molar energy. -/
theorem translational_energy_eq_three_halves_rt (t : ℝ) (ht : 0 < t) :
    t ^ 2 * deriv (fun t ↦ log ((√t) ^ 3)) t = 3 * t / 2 := by
  have hder : HasDerivAt (fun t ↦ log ((√t) ^ 3)) _ t :=
    (((hasDerivAt_id' _).sqrt (by positivity)).fun_pow 3).log (by positivity)
  rw [hder.deriv]
  grind

end ThermalEnergyInPhotoionizationAppearanceEnergies
